import Mathlib

/-!
# Capillary force on a solder ball held to a pad by flux

A rigid solder ball (radius Rs, density rs) is held to a flat pad by a thin bridge of liquid flux (surface tension g1, density rf, fixed volume Vs, contact angle q on both surfaces) in capillary equilibrium. D is the gap between ball and pad, b2 the squared wetted radius, hs the bridge's edge height, and FD the attractive capillary force.

These leading-order relations are premises. The edge height is D + b2/(2·Rs). The underpressure is 2·g1·cos(q) divided by that height, and the force is the underpressure times π·b2. Fixed volume gives b2 = 2·Rs·(√(D² + ℓ²) − D), where ℓ² = Vs/(π·Rs). The surface energy is −2π·g1·cos(q)·b2. The force at contact is F₀ = 4π·Rs·g1·cos(q). Dividing it by the ball's mass gives the detachment threshold 3·g1·cos(q)/(rs·Rs²) for the pad's acceleration away from the ball, relative to free fall.
-/

open Real

namespace CapillaryForceOnASolderBall

/-- For a gap D > 0, inserting the fixed-volume value of b2 into the force 2π·g1·cos(q)·b2/(D + b2/(2·Rs)) gives FD = F₀·(1 − D/√(D² + ℓ²)). -/
theorem capillary_force_at_gap_for_fixed_volume (Rs g1 D Vs q FD b2 : ℝ) (hRs : 0 < Rs) (hg1 : 0 < g1) (hD : 0 < D) (hVs : 0 < Vs)
    (hq : 0 < q) (hne : D + b2 / (2 * Rs) ≠ 0)
    (eFD : FD = 4 * π * Rs * g1 * cos q * (1 - D / √(D ^ 2 + Vs / (π * Rs))))
    (eb2 : b2 = 2 * Rs * (√(D ^ 2 + Vs / (π * Rs)) - D)) :
    2 * π * g1 * cos q * b2 / (D + b2 / (2 * Rs)) = FD := by
  subst eb2 eFD
  grind

/-- For D > 0 and fixed flux volume, the derivative of the force F₀·(1 − D/√(D² + ℓ²)) with respect to the gap D is −F₀·ℓ²/(√(D² + ℓ²))³. -/
theorem derivative_of_capillary_force_with_respect_to_gap (Rs g1 D Vs q : ℝ) (hRs : 0 < Rs) (hg1 : 0 < g1) (hD : 0 < D) (hVs : 0 < Vs) (hq : 0 < q) :
    deriv (fun D ↦ 4 * π * Rs * g1 * cos q * (1 - D / √(D ^ 2 + Vs / (π * Rs)))) D = (-4) * π * Rs * g1 * cos q * (Vs / (π * Rs)) / (√(D ^ 2 + Vs / (π * Rs))) ^ 3 := by
  have hder : HasDerivAt (fun D ↦ 4 * π * Rs * g1 * cos q * (1 - D / √(D ^ 2 + Vs / (π * Rs)))) _ D :=
    (((hasDerivAt_id' _).fun_div ((((hasDerivAt_id' _).fun_pow 2).add_const (Vs / (π * Rs))).sqrt (by positivity)) (by positivity)).const_sub 1).const_mul (4 * π * Rs * g1 * cos q)
  rw [hder.deriv]
  grind

/-- For D > 0 and fixed flux volume, the derivative of the surface energy −2π·g1·cos(q)·b2 with respect to the gap D equals the attractive force FD = F₀·(1 − D/√(D² + ℓ²)). -/
theorem derivative_of_surface_energy_equals_capillary_force (Rs g1 D Vs q FD : ℝ) (hRs : 0 < Rs) (hg1 : 0 < g1) (hD : 0 < D) (hVs : 0 < Vs)
    (hq : 0 < q) (eFD : FD = 4 * π * Rs * g1 * cos q * (1 - D / √(D ^ 2 + Vs / (π * Rs)))) :
    deriv (fun D ↦ (-2) * π * g1 * cos q * (2 * Rs * (√(D ^ 2 + Vs / (π * Rs)) - D))) D = FD := by
  subst eFD
  have hder : HasDerivAt (fun D ↦ (-2) * π * g1 * cos q * (2 * Rs * (√(D ^ 2 + Vs / (π * Rs)) - D))) _ D :=
    ((((((hasDerivAt_id' _).fun_pow 2).add_const (Vs / (π * Rs))).sqrt (by positivity)).fun_sub (hasDerivAt_id' _)).const_mul (2 * Rs)).const_mul ((-2) * π * g1 * cos q)
  rw [hder.deriv]
  ring

/-- At the threshold acceleration, the pressure difference that the acceleration produces in the flux over the height hs, divided by the capillary underpressure 2·g1·cos(q)/hs, equals (3/2)·(rf/rs)·(hs/Rs)². -/
theorem inertial_to_capillary_pressure_ratio_at_threshold (Rs g1 rs rf q hs : ℝ) (hRs : 0 < Rs) (hg1 : 0 < g1) (hrs : 0 < rs) (hrf : 0 < rf)
    (hq : 0 < q) (hhs : 0 < hs) (hne : 2 * g1 * cos q / hs ≠ 0) :
    rf * (3 * g1 * cos q / (rs * Rs ^ 2)) * hs / (2 * g1 * cos q / hs) = 3 / 2 * rf / rs * (hs / Rs) ^ 2 := by
  grind

end CapillaryForceOnASolderBall
